import Mathlib

/-!
# Silicide loss in a selective metal strip with thickness and rate spreads

A metal film is stripped from a silicide. Its thickness lies between hs(1−ds) and hs(1+ds), and the local etch rate is the midrange rate times a time-independent factor between 1−es and 1+es. Thus hs is the midrange thickness, ds and es are the relative half-ranges (spreads) of thickness and rate, and Dl = hs·ds is the absolute thickness half-range. The spreads are taken positive; physically ds ≤ 1 and es < 1. Points etch independently, and exposed silicide recedes at the local metal rate divided by the constant selectivity Ss. Etching until the slowest thick spot clears removes at most a silicide thickness (hs/Ss)·G, at the fastest thin spot, where G = (1+ds)(1+es)/(1−es) − (1−ds) is the loss factor. In the correlated case, one coordinate x between −1 and 1 sets both the thickness hs(1+ds·x) and the rate factor 1+es·x, so the thick end etches fastest.
-/

open Real

namespace SilicideLossInASelectiveMetal

/-- The loss factor G simplifies to 2(ds+es)/(1−es). -/
theorem loss_factor_short_form (ds es : ℝ) (hds : 0 < ds) (hes : 0 < es) (hne : 1 - es ≠ 0) :
    (1 + ds) * (1 + es) / (1 - es) - (1 - ds) = 2 * (ds + es) / (1 - es) := by
  field_simp
  ring

/-- The loss factor equals the floor 2·es/(1−es), set by the rate spread, times 1 + ds/es. -/
theorem loss_factor_as_rate_spread_floor_times_correction (ds es : ℝ) (hds : 0 < ds) (hes : 0 < es) (hne : 1 - es ≠ 0) :
    2 * es / (1 - es) * (1 + ds / es) = (1 + ds) * (1 + es) / (1 - es) - (1 - ds) := by
  field_simp
  ring

/-- The loss factor equals the term 2·ds/(1−es), proportional to the thickness spread, times 1 + es/ds. -/
theorem loss_factor_as_thickness_spread_term_times_correction (ds es : ℝ) (hds : 0 < ds) (hes : 0 < es) (hne : 1 - es ≠ 0) :
    2 * ds / (1 - es) * (1 + es / ds) = (1 + ds) * (1 + es) / (1 - es) - (1 - ds) := by
  field_simp
  ring

/-- At ds = 1, where the thin spot is bare from the start, the loss factor is 2(1+es)/(1−es). -/
theorem loss_factor_at_full_thickness_spread (es : ℝ) (hes : 0 < es) (hne : 1 - es ≠ 0) :
    (1 + 1) * (1 + es) / (1 - es) - (1 - 1) = 2 * (1 + es) / (1 - es) := by
  ring

/-- At fixed rate spread, the derivative of the loss factor with respect to the thickness spread ds is 2/(1−es). -/
theorem loss_factor_deriv_thickness_spread (ds es : ℝ) (hds : 0 < ds) (hes : 0 < es) (hne : 1 - es ≠ 0) :
    deriv (fun ds ↦ (1 + ds) * (1 + es) / (1 - es) - (1 - ds)) ds = 2 / (1 - es) := by
  have hder : HasDerivAt (fun ds ↦ (1 + ds) * (1 + es) / (1 - es) - (1 - ds)) _ ds :=
    ((((hasDerivAt_id' _).const_add 1).mul_const (1 + es)).div_const (1 - es)).fun_sub ((hasDerivAt_id' _).const_sub 1)
  rw [hder.deriv]
  field_simp
  ring

/-- At fixed thickness spread, the derivative of the loss factor with respect to the rate spread es is 2(1+ds)/(1−es)². -/
theorem loss_factor_deriv_rate_spread (ds es : ℝ) (hds : 0 < ds) (hes : 0 < es) (hne : 1 - es ≠ 0) (hne1 : (1 - es) ^ 2 ≠ 0) :
    deriv (fun es ↦ (1 + ds) * (1 + es) / (1 - es) - (1 - ds)) es = 2 * (1 + ds) / (1 - es) ^ 2 := by
  have hder : HasDerivAt (fun es ↦ (1 + ds) * (1 + es) / (1 - es) - (1 - ds)) _ es :=
    ((((hasDerivAt_id' _).const_add 1).const_mul (1 + ds)).fun_div ((hasDerivAt_id' _).const_sub 1) hne).sub_const (1 - ds)
  rw [hder.deriv]
  ring

/-- The loss factor minus the approximation 2(ds+es), in which the spreads simply add, equals es·2(ds+es)/(1−es), that is, es·G. -/
theorem loss_factor_minus_sum_of_spreads_approximation (ds es : ℝ) (hds : 0 < ds) (hes : 0 < es) (hne : 1 - es ≠ 0) :
    (1 + ds) * (1 + es) / (1 - es) - (1 - ds) - 2 * (ds + es) = es * 2 * (ds + es) / (1 - es) := by
  field_simp
  ring

/-- The loss factor equals the pole term 2(1+ds)/(1−es) minus the constant 2. -/
theorem loss_factor_eq_pole_term_minus_two (ds es : ℝ) (hds : 0 < ds) (hes : 0 < es) (hne : 1 - es ≠ 0) :
    (1 + ds) * (1 + es) / (1 - es) - (1 - ds) = 2 * (1 + ds) / (1 - es) - 2 := by
  field_simp
  ring

/-- With ds = Dl/hs, the worst-case silicide loss (hs/Ss)·G equals 2(Dl + es·hs)/(Ss(1−es)). -/
theorem loss_in_terms_of_absolute_thickness_half_range (es hs Ss Dl : ℝ) (hes : 0 < es) (hhs : 0 < hs) (hSs : 0 < Ss) (hDl : 0 < Dl)
    (hne : 1 - es ≠ 0) (hne1 : Ss * (1 - es) ≠ 0) :
    hs / Ss * ((1 + Dl / hs) * (1 + es) / (1 - es) - (1 - Dl / hs)) = 2 * (Dl + es * hs) / (Ss * (1 - es)) := by
  field_simp
  ring

/-- In the correlated case, the clearing time in units of hs divided by the midrange rate is (1+ds·x)/(1+es·x). For x > 0, its derivative with respect to x is (ds−es)/(1+es·x)². -/
theorem correlated_clearing_time_deriv_coordinate (ds es x : ℝ) (hds : 0 < ds) (hes : 0 < es) (hx : 0 < x) :
    deriv (fun x ↦ (1 + ds * x) / (1 + es * x)) x = (ds - es) / (1 + es * x) ^ 2 := by
  have hder : HasDerivAt (fun x ↦ (1 + ds * x) / (1 + es * x)) _ x :=
    (((hasDerivAt_id' _).const_mul ds).const_add 1).fun_div (((hasDerivAt_id' _).const_mul es).const_add 1) (by positivity)
  rw [hder.deriv]
  ring

/-- The expression (1−es)(1+ds)/(1+es) − (1−ds) equals 2(ds−es)/(1+es). In the correlated case with ds ≥ es, it is the silicide loss, in units of hs/Ss, at the slow thin end when the fast thick end clears. -/
theorem correlated_loss_when_thick_end_clears_last (ds es : ℝ) (hds : 0 < ds) (hes : 0 < es) :
    (1 - es) * (1 + ds) / (1 + es) - (1 - ds) = 2 * (ds - es) / (1 + es) := by
  field_simp
  ring

/-- The expression (1+es)(1−ds)/(1−es) − (1+ds) equals 2(es−ds)/(1−es). In the correlated case with ds ≤ es, it is the silicide loss, in units of hs/Ss, at the fast thick end when the slow thin end clears. -/
theorem correlated_loss_when_thin_end_clears_last (ds es : ℝ) (hds : 0 < ds) (hes : 0 < es) (hne : 1 - es ≠ 0) :
    (1 + es) * (1 - ds) / (1 - es) - (1 + ds) = 2 * (es - ds) / (1 - es) := by
  field_simp
  ring

end SilicideLossInASelectiveMetal
